import Mathlib

/-!
# Vapour transport to the tip of a steadily moving crack

A crack runs steadily between two elastic plates, and water vapour diffuses through the opening to a reaction zone at the tip. The molecules collide only with the faces, and the opening grows as the square root of the distance x from the tip. Opening times diffusivity is then b0·x. The reaction zone ends at x = xa, where the vapour is fully depleted; at the outer distance xb its density is n0. Vapour that merely fills the newly opened crack is neglected.

In the second theorem, gg is the energy release rate, in a unit for which the ratio of outer to reaction distance is 20/gg. The reaction distance is fixed, and the outer distance lies where the opening reaches a fixed value. The transport limit of the crack speed is proportional to gg/log(20/gg), with all other parameters fixed.
-/

open Real

namespace VapourTransportToTheTipOf

/-- For the density profile n0·log(x/xa)/log(xb/xa), the diffusive vapour flow towards the tip, per unit width of the crack front, is b0·n0/log(xb/xa) at every distance x > 0. -/
theorem vapour_flow_of_logarithmic_profile (x xa xb n0 b0 : ℝ) (hx : 0 < x) (hxa : 0 < xa) (hxb : 0 < xb) (hn0 : 0 < n0)
    (hb0 : 0 < b0) (hne : log (xb / xa) ≠ 0) :
    b0 * x * deriv (fun x ↦ n0 * log (x / xa) / log (xb / xa)) x = b0 * n0 / log (xb / xa) := by
  have hder : HasDerivAt (fun x ↦ n0 * log (x / xa) / log (xb / xa)) _ x :=
    ((((hasDerivAt_id' _).div_const xa).log (by positivity)).const_mul n0).div_const (log (xb / xa))
  rw [hder.deriv]
  field_simp

/-- The logarithmic slope of the transport-limited crack speed with respect to the energy release rate gg is 1 + 1/log(20/gg). -/
theorem log_slope_of_transport_limit_at_fixed_outer_opening (gg : ℝ) (hgg : 0 < gg) (hne : log (20 / gg) ≠ 0) :
    gg * deriv (fun gg ↦ log (gg / log (20 / gg))) gg = 1 + 1 / log (20 / gg) := by
  have hder : HasDerivAt (fun gg ↦ log (gg / log (20 / gg))) _ gg :=
    ((hasDerivAt_id' _).fun_div (((hasDerivAt_const _ 20).fun_div (hasDerivAt_id' _) (by positivity)).log (by positivity)) hne).log (by positivity)
  rw [hder.deriv]
  field_simp
  ring

end VapourTransportToTheTipOf
